import Mathlib

/-!
# Incomplete removal and selectivity in a cyclic etch

Each etch cycle has a dose of duration t, during which the modified surface fraction θ obeys dθ/dt = k(1−θ) with rate constant k. A removal step then leaves a fixed fraction ep of the modified area and clears the rest, exposing fresh surface. The modified layer has fixed thickness; dosing etches nothing.

th0 and thx are the coverages before and after a dose; fx = 1−exp(−kt), qx = ep(1−fx), and ths = fx/(1−qx) is the steady end-of-dose coverage. r = ep/(1−ep) is the ratio of modified area left to area cleared. With E the steady etch per cycle, Gx denotes 1/(d ln E/dt), and cx = (1+2r)k.

For materials a and b, ka, ra, fa and kb, rb, fb are their k, r, fx. The selectivity E(a)/E(b) equals its complete-removal value times (1+rb·fb)/(1+ra·fa); lam scales ra and rb together.
-/

open Real

namespace IncompleteRemovalAndSelectivityInA

/-- The coverage thx = th0 + (1−th0)(1−exp(−kt)) has derivative k(1−thx) with respect to the dose duration t. -/
theorem coverage_satisfies_rate_equation (t k th0 fx thx : ℝ) (ht : 0 < t) (hk : 0 < k) (hth0 : 0 < th0)
    (efx : fx = 1 - exp ((-k) * t)) (ethx : thx = th0 + (1 - th0) * fx) :
    deriv (fun t ↦ th0 + (1 - th0) * (1 - exp ((-k) * t))) t = k * (1 - thx) := by
  subst ethx efx
  have hder : HasDerivAt (fun t ↦ th0 + (1 - th0) * (1 - exp ((-k) * t))) _ t :=
    ((((hasDerivAt_id' _).const_mul (-k)).exp.const_sub 1).const_mul (1 - th0)).const_add th0
  rw [hder.deriv]
  ring

/-- At t = 0, the coverage th0 + (1−th0)(1−exp(−kt)) equals the initial coverage th0. -/
theorem coverage_at_zero_dose_is_initial_coverage (k th0 : ℝ) (hk : 0 < k) (hth0 : 0 < th0) :
    th0 + (1 - th0) * (1 - exp ((-k) * 0)) = th0 := by
  norm_num

/-- A removal step that reduces the coverage ths = fx/(1−qx) to ep·ths, followed by a dose, restores the coverage ths. -/
theorem steady_coverage_is_fixed_point_of_cycle (t k ep fx qx ths : ℝ) (ht : 0 < t) (hk : 0 < k) (hep : 0 < ep) (hne : 1 - qx ≠ 0)
    (efx : fx = 1 - exp ((-k) * t)) (eqx : qx = ep * (1 - fx)) (eths : ths = fx / (1 - qx)) :
    ep * ths + (1 - ep * ths) * fx = ths := by
  subst eths eqx efx
  grind

/-- The surface fraction cleared in a steady cycle, (1−ep)·ths, equals fx/(1 + r·fx), where r = ep/(1−ep). -/
theorem steady_cleared_fraction (t k ep fx qx ths : ℝ) (ht : 0 < t) (hk : 0 < k) (hep : 0 < ep) (hne : 1 - qx ≠ 0)
    (hne1 : 1 + ep / (1 - ep) * fx ≠ 0) (hne2 : 1 - ep ≠ 0) (efx : fx = 1 - exp ((-k) * t))
    (eqx : qx = ep * (1 - fx)) (eths : ths = fx / (1 - qx)) :
    (1 - ep) * ths = fx / (1 + ep / (1 - ep) * fx) := by
  subst eths eqx efx
  field_simp
  ring

/-- The surface fraction still modified after the removal step of a steady cycle, ep·ths, equals r·fx/(1 + r·fx), where r = ep/(1−ep). -/
theorem steady_residue_fraction (t k ep fx qx ths : ℝ) (ht : 0 < t) (hk : 0 < k) (hep : 0 < ep) (hne : 1 - qx ≠ 0)
    (hne1 : 1 + ep / (1 - ep) * fx ≠ 0) (hne2 : 1 - ep ≠ 0) (efx : fx = 1 - exp ((-k) * t))
    (eqx : qx = ep * (1 - fx)) (eths : ths = fx / (1 - qx)) :
    ep * ths = ep / (1 - ep) * fx / (1 + ep / (1 - ep) * fx) := by
  subst eths eqx efx
  field_simp
  ring

/-- With ra and rb both scaled by lam, the selectivity factor (1 + lam·rb·fb)/(1 + lam·ra·fa) has derivative rb·fb − ra·fa with respect to lam at lam = 0. -/
theorem first_order_selectivity_correction (t ka kb ra rb fa fb : ℝ) (ht : 0 < t) (hka : 0 < ka) (hkb : 0 < kb) (hra : 0 < ra)
    (hrb : 0 < rb) (hne : 1 + 0 * ra * (1 - exp ((-ka) * t)) ≠ 0)
    (efa : fa = 1 - exp ((-ka) * t)) (efb : fb = 1 - exp ((-kb) * t)) :
    deriv (fun lam ↦ (1 + lam * rb * (1 - exp ((-kb) * t))) / (1 + lam * ra * (1 - exp ((-ka) * t)))) 0 = rb * fb - ra * fa := by
  subst efb efa
  have hder : HasDerivAt (fun lam ↦ (1 + lam * rb * (1 - exp ((-kb) * t))) / (1 + lam * ra * (1 - exp ((-ka) * t)))) _ 0 :=
    ((((hasDerivAt_id' _).mul_const rb).mul_const (1 - exp ((-kb) * t))).const_add 1).fun_div ((((hasDerivAt_id' _).mul_const ra).mul_const (1 - exp ((-ka) * t))).const_add 1) (by positivity)
  rw [hder.deriv]
  ring

/-- The full relative correction to the selectivity, (1 + rb·fb)/(1 + ra·fa) − 1, equals the first-order correction rb·fb − ra·fa divided by 1 + ra·fa. -/
theorem full_selectivity_correction_from_first_order (t ka kb ra rb fa fb : ℝ) (ht : 0 < t) (hka : 0 < ka) (hkb : 0 < kb) (hra : 0 < ra)
    (hrb : 0 < rb) (hne : 1 + ra * fa ≠ 0) (efa : fa = 1 - exp ((-ka) * t))
    (efb : fb = 1 - exp ((-kb) * t)) :
    (1 + rb * fb) / (1 + ra * fa) - 1 = (rb * fb - ra * fa) / (1 + ra * fa) := by
  subst efb efa
  grind

/-- With cx = (1+2r)k, the expression Gx = sinh(kt)/k + cx·(cosh(kt) − 1)/k² equals (1+r)·exp(kt)/k − (1+2r)/k + r·exp(−kt)/k. -/
theorem inverse_log_slope_in_exponential_form (t k r cx Gx : ℝ) (ht : 0 < t) (hk : 0 < k) (hr : 0 < r) (ecx : cx = (1 + 2 * r) * k)
    (eGx : Gx = sinh (k * t) / k + cx * (cosh (k * t) - 1) / k ^ 2) :
    Gx = (1 + r) * exp (k * t) / k - (1 + 2 * r) / k + r * exp ((-k) * t) / k := by
  subst eGx ecx
  simp only [Real.sinh_eq, Real.cosh_eq, Real.tanh_eq_sinh_div_cosh]
  field_simp
  ring

end IncompleteRemovalAndSelectivityInA
